import Mathlib

/-!
# Amplification factor of the Douglas scheme for heat diffusion in three dimensions

The heat equation with constant diffusivity D is advanced by the three-stage Douglas scheme, with time step τ, on a uniform periodic grid with cell sizes hᵢ. Consider a source-free Fourier error mode with wavenumbers qᵢ. On it, Dτ/2 times the central-difference second derivative in direction i acts as −aᵢ, where aᵢ = (2Dτ/hᵢ²)·sin²(qᵢhᵢ/2). These numbers are a1, a2, a3, taken positive unless stated otherwise.

The mode's amplitudes after the three stages, divided by its old amplitude, are g1, g2, g3. The abbreviations are ssum = a1+a2+a3, pprod = (1+a1)(1+a2)(1+a3), e2 = a1·a2+a1·a3+a2·a3, e3 = a1·a2·a3, s12 = a1+a2 and p12 = (1+a1)(1+a2). The amplification factor per step is g = 1−2·ssum/pprod, and gy is this factor for the step τ/y, with y > 0.
-/

open Real

namespace AmplificationFactorOfTheDouglasScheme

/-- The three Douglas stages g1 = (1 − a1 − 2·a2 − 2·a3)/(1 + a1), g2 = (g1 + a2)/(1 + a2) and g3 = (g2 + a3)/(1 + a3) multiply the mode's amplitude by g = 1 − 2·ssum/pprod. -/
theorem douglas_stages_give_amplification_factor (a1 a2 a3 pprod ssum g g1 g2 g3 : ℝ) (ha1 : 0 < a1) (ha2 : 0 < a2) (ha3 : 0 < a3)
    (epprod : pprod = (1 + a1) * (1 + a2) * (1 + a3)) (essum : ssum = a1 + a2 + a3)
    (eg : g = 1 - 2 * ssum / pprod) (eg1 : g1 = (1 - a1 - 2 * a2 - 2 * a3) / (1 + a1))
    (eg2 : g2 = (g1 + a2) / (1 + a2)) (eg3 : g3 = (g2 + a3) / (1 + a3)) :
    g3 = g := by
  subst eg3 eg2 eg1 eg essum epprod
  field_simp
  ring

/-- The product pprod of the three stage denominators exceeds the sum ssum by 1 + e2 + e3. -/
theorem stage_product_minus_sum_eq_one_add_e2_add_e3 (a1 a2 a3 e2 e3 pprod ssum : ℝ) (ha1 : 0 < a1) (ha2 : 0 < a2) (ha3 : 0 < a3)
    (ee2 : e2 = a1 * a2 + a1 * a3 + a2 * a3) (ee3 : e3 = a1 * a2 * a3)
    (epprod : pprod = (1 + a1) * (1 + a2) * (1 + a3)) (essum : ssum = a1 + a2 + a3) :
    pprod - ssum = 1 + e2 + e3 := by
  subst essum epprod ee3 ee2
  ring

/-- The combination ssum² − 3·e2 equals half the sum of the squared pairwise differences of a1, a2 and a3. -/
theorem sum_sq_minus_three_e2_eq_half_sum_of_squared_differences (a1 a2 a3 e2 ssum : ℝ) (ha1 : 0 < a1) (ha2 : 0 < a2) (ha3 : 0 < a3)
    (ee2 : e2 = a1 * a2 + a1 * a3 + a2 * a3) (essum : ssum = a1 + a2 + a3) :
    ssum ^ 2 - 3 * e2 = ((a1 - a2) ^ 2 + (a2 - a3) ^ 2 + (a3 - a1) ^ 2) / 2 := by
  subst essum ee2
  ring

/-- The amplification factor can be written as g = 1 − 2/p12 − 2(s12 − 1)/(p12·(1 + a3)), where only the last term depends on a3. -/
theorem amplification_factor_with_third_direction_separated (a1 a2 a3 pprod ssum g p12 s12 : ℝ) (ha1 : 0 < a1) (ha2 : 0 < a2) (ha3 : 0 < a3)
    (epprod : pprod = (1 + a1) * (1 + a2) * (1 + a3)) (essum : ssum = a1 + a2 + a3)
    (eg : g = 1 - 2 * ssum / pprod) (ep12 : p12 = (1 + a1) * (1 + a2)) (es12 : s12 = a1 + a2) :
    g = 1 - 2 / p12 - 2 * (s12 - 1) / (p12 * (1 + a3)) := by
  subst es12 ep12 eg essum epprod
  field_simp
  ring

/-- With a1 and a2 held fixed, the derivative of the amplification factor with respect to a3 at a3 = 0 is 2(s12 − 1)/p12. -/
theorem amplification_factor_deriv_in_a3_at_zero (a1 a2 p12 s12 : ℝ) (ha1 : 0 < a1) (ha2 : 0 < a2)
    (hne : (1 + a1) * (1 + a2) * (1 + 0) ≠ 0) (ep12 : p12 = (1 + a1) * (1 + a2))
    (es12 : s12 = a1 + a2) :
    deriv (fun a3 ↦ 1 - 2 * (a1 + a2 + a3) / ((1 + a1) * (1 + a2) * (1 + a3))) 0 = 2 * (s12 - 1) / p12 := by
  subst es12 ep12
  have hder : HasDerivAt (fun a3 ↦ 1 - 2 * (a1 + a2 + a3) / ((1 + a1) * (1 + a2) * (1 + a3))) _ 0 :=
    ((((hasDerivAt_id' _).const_add (a1 + a2)).const_mul 2).fun_div (((hasDerivAt_id' _).const_add 1).const_mul ((1 + a1) * (1 + a2))) (by positivity)).const_sub 1
  rw [hder.deriv]
  field_simp
  ring

/-- When the time step, and with it each of a1, a2 and a3, is multiplied by 1/y, the amplification factor becomes gy = 1 − 2·ssum·y²/((y + a1)(y + a2)(y + a3)), written in the unscaled a1, a2, a3 and their sum ssum. -/
theorem amplification_factor_for_rescaled_step (a1 a2 a3 y ssum gy : ℝ) (ha1 : 0 < a1) (ha2 : 0 < a2) (ha3 : 0 < a3) (hy : 0 < y)
    (essum : ssum = a1 + a2 + a3)
    (egy : gy = 1 - 2 * ssum * y ^ 2 / ((y + a1) * (y + a2) * (y + a3))) :
    1 - 2 * (1 / y) * (a1 + a2 + a3) / ((1 + 1 / y * a1) * (1 + 1 / y * a2) * (1 + 1 / y * a3)) = gy := by
  subst egy essum
  field_simp

end AmplificationFactorOfTheDouglasScheme
